# The Shockley–Read–Hall rate from equal electron and hole capture at a single trap level

The rates at which a defect level in a semiconductor captures electrons and holes depend on the fraction of defects that currently hold an electron, and that fraction is not among the variables of the band-carrier equations. With any fraction other than the balancing one the two bands lose carriers at different rates, the charge on the defects changes in what should be a steady state, and there is no single recombination rate common to both bands.

```lean
import Mathlib

open Filter Topology

namespace ShockleyReadHall

noncomputable section

/-- A single trap level: electron and hole capture coefficients `cn`, `cp`, trap density `Nt`,
and emission densities `n1`, `p1`, all positive. -/
structure Trap where
  cn : ℝ
  cp : ℝ
  Nt : ℝ
  n1 : ℝ
  p1 : ℝ
  cn_pos : 0 < cn
  cp_pos : 0 < cp
  Nt_pos : 0 < Nt
  n1_pos : 0 < n1
  p1_pos : 0 < p1

/-- Net electron capture rate at electron density `n` and trap occupancy `f`: capture into
empty traps minus emission from filled traps. -/
def Rn (T : Trap) (n f : ℝ) : ℝ := T.cn * T.Nt * (n * (1 - f) - T.n1 * f)

/-- Net hole capture rate at hole density `p` and trap occupancy `f`: capture at filled traps
minus emission from empty traps. -/
def Rp (T : Trap) (p f : ℝ) : ℝ := T.cp * T.Nt * (p * f - T.p1 * (1 - f))

/-- Electron lifetime `1 / (cn Nt)`. -/
def tauN (T : Trap) : ℝ := 1 / (T.cn * T.Nt)

/-- Hole lifetime `1 / (cp Nt)`. -/
def tauP (T : Trap) : ℝ := 1 / (T.cp * T.Nt)

/-- Sum of the four transition rates per trap, `cn (n + n1) + cp (p + p1)`. -/
def totalRate (T : Trap) (n p : ℝ) : ℝ := T.cn * (n + T.n1) + T.cp * (p + T.p1)

/-- The filling rate `cn n + cp p1` of a trap divided by the total transition rate. -/
def fSteady (T : Trap) (n p : ℝ) : ℝ := (T.cn * n + T.cp * T.p1) / totalRate T n p

/-- The Shockley-Read-Hall expression `(n p - ni²) / (τp (n + n1) + τn (p + p1))`. -/
def srhRate (T : Trap) (ni n p : ℝ) : ℝ :=
  (n * p - ni ^ 2) / (tauP T * (n + T.n1) + tauN T * (p + T.p1))

/-- For positive carrier densities the total transition rate is positive. -/
theorem totalRate_pos (T : Trap) {n p : ℝ} (hn : 0 < n) (hp : 0 < p) :
    0 < totalRate T n p :=
  add_pos (mul_pos T.cn_pos (add_pos hn T.n1_pos)) (mul_pos T.cp_pos (add_pos hp T.p1_pos))

/-- The difference of net electron and hole capture is `Nt` times the total rate times the
signed difference `fSteady - f`. -/
theorem imbalance (T : Trap) {n p : ℝ} (hn : 0 < n) (hp : 0 < p) (f : ℝ) :
    Rn T n f - Rp T p f = T.Nt * totalRate T n p * (fSteady T n p - f) := by
  have hD := (totalRate_pos T hn hp).ne'
  have h : totalRate T n p * fSteady T n p = T.cn * n + T.cp * T.p1 := by
    unfold fSteady
    field_simp
  have h2 : totalRate T n p = T.cn * (n + T.n1) + T.cp * (p + T.p1) := rfl
  unfold Rn Rp
  linear_combination (-T.Nt) * h + T.Nt * f * h2

/-- Net electron and hole capture are equal exactly at the occupancy `fSteady`. -/
theorem balance_iff (T : Trap) {n p : ℝ} (hn : 0 < n) (hp : 0 < p) (f : ℝ) :
    Rn T n f = Rp T p f ↔ f = fSteady T n p := by
  have hne : T.Nt * totalRate T n p ≠ 0 := (mul_pos T.Nt_pos (totalRate_pos T hn hp)).ne'
  rw [← sub_eq_zero, imbalance T hn hp, mul_eq_zero, or_iff_right hne, sub_eq_zero, eq_comm]

/-- The occupancy `fSteady` lies strictly between zero and one. -/
theorem fSteady_mem (T : Trap) {n p : ℝ} (hn : 0 < n) (hp : 0 < p) :
    fSteady T n p ∈ Set.Ioo (0 : ℝ) 1 := by
  have hD := totalRate_pos T hn hp
  refine ⟨div_pos (add_pos (mul_pos T.cn_pos hn) (mul_pos T.cp_pos T.p1_pos)) hD, ?_⟩
  unfold fSteady
  rw [div_lt_one hD]
  unfold totalRate
  -- the emptying rate cn n1 + cp p is positive
  nlinarith [mul_pos T.cn_pos T.n1_pos, mul_pos T.cp_pos hp]

/-- Shockley-Read-Hall recombination: for `n1 p1 = ni²` exactly one occupancy in `(0,1)`
equalises net electron and hole capture, and any equalising occupancy lies in `(0,1)` and gives
both rates the value `(n p - ni²) / (τp (n + n1) + τn (p + p1))`. -/
theorem shockley_read_hall (T : Trap) {ni n p : ℝ} (hn : 0 < n) (hp : 0 < p)
    (hni : T.n1 * T.p1 = ni ^ 2) :
    (∃! f : ℝ, f ∈ Set.Ioo (0 : ℝ) 1 ∧ Rn T n f = Rp T p f) ∧
      ∀ f : ℝ, Rn T n f = Rp T p f →
        f ∈ Set.Ioo (0 : ℝ) 1 ∧ Rn T n f = srhRate T ni n p ∧ Rp T p f = srhRate T ni n p := by
  refine ⟨⟨fSteady T n p, ⟨fSteady_mem T hn hp, (balance_iff T hn hp _).2 rfl⟩,
    fun g hg => (balance_iff T hn hp g).1 hg.2⟩, fun f hf => ?_⟩
  have hcn := T.cn_pos
  have hcp := T.cp_pos
  have hN := T.Nt_pos
  have hn1 := T.n1_pos
  have hp1 := T.p1_pos
  have hden : 0 < tauP T * (n + T.n1) + tauN T * (p + T.p1) := by
    unfold tauP tauN
    positivity
  -- rates times lifetimes remove the capture coefficients
  have e1 : Rn T n f * tauN T = n * (1 - f) - T.n1 * f := by
    unfold Rn tauN
    field_simp
  have e2 : Rp T p f * tauP T = p * f - T.p1 * (1 - f) := by
    unfold Rp tauP
    field_simp
  -- eliminate f between the two relations
  have key : Rn T n f = srhRate T ni n p := by
    unfold srhRate
    rw [eq_div_iff hden.ne']
    linear_combination (p + T.p1) * e1 + (n + T.n1) * e2
      + (tauP T * (n + T.n1)) * hf - hni
  refine ⟨?_, key, hf ▸ key⟩
  rw [(balance_iff T hn hp f).1 hf]
  exact fSteady_mem T hn hp

/-- The Shockley-Read-Hall rate is positive exactly when `n p > ni²` and vanishes exactly when
`n p = ni²`. -/
theorem srhRate_sign (T : Trap) {ni n p : ℝ} (hn : 0 < n) (hp : 0 < p) :
    (0 < srhRate T ni n p ↔ ni ^ 2 < n * p) ∧ (srhRate T ni n p = 0 ↔ n * p = ni ^ 2) := by
  have hcn := T.cn_pos
  have hcp := T.cp_pos
  have hN := T.Nt_pos
  have hn1 := T.n1_pos
  have hp1 := T.p1_pos
  have hden : 0 < tauP T * (n + T.n1) + tauN T * (p + T.p1) := by
    unfold tauP tauN
    positivity
  unfold srhRate
  constructor
  · rw [lt_div_iff₀ hden, zero_mul, sub_pos]
  · rw [div_eq_iff hden.ne', zero_mul, sub_eq_zero]

/-- When `n p = ni² = n1 p1`, the occupancy `fSteady` equals `n / (n + n1)`. -/
theorem fSteady_equilibrium (T : Trap) {ni n p : ℝ} (hn : 0 < n) (hp : 0 < p)
    (hni : T.n1 * T.p1 = ni ^ 2) (heq : n * p = ni ^ 2) :
    fSteady T n p = n / (n + T.n1) := by
  unfold fSteady
  rw [div_eq_div_iff (totalRate_pos T hn hp).ne' (add_pos hn T.n1_pos).ne']
  unfold totalRate
  linear_combination T.cp * hni - T.cp * heq

/-- The Shockley-Read-Hall rate stays below both `n / τn` and `p / τp`. -/
theorem srhRate_lt (T : Trap) {ni n p : ℝ} (hn : 0 < n) (hp : 0 < p)
    (hni : T.n1 * T.p1 = ni ^ 2) :
    srhRate T ni n p < n / tauN T ∧ srhRate T ni n p < p / tauP T := by
  obtain ⟨⟨h0, h1⟩, hRn, hRp⟩ :=
    (shockley_read_hall T hn hp hni).2 _ ((balance_iff T hn hp _).2 rfl)
  constructor
  · rw [← hRn, tauN, div_div_eq_mul_div, div_one, mul_comm n, Rn]
    apply mul_lt_mul_of_pos_left _ (mul_pos T.cn_pos T.Nt_pos)
    nlinarith [mul_pos hn h0, mul_pos T.n1_pos h0]
  · rw [← hRp, tauP, div_div_eq_mul_div, div_one, mul_comm p, Rp]
    apply mul_lt_mul_of_pos_left _ (mul_pos T.cp_pos T.Nt_pos)
    nlinarith [mul_pos hp (sub_pos.2 h1), mul_pos T.p1_pos (sub_pos.2 h1)]

/-- Occupancy moving exponentially from `f0` towards `fSteady` with the total transition rate. -/
def fRelax (T : Trap) (n p f0 t : ℝ) : ℝ :=
  fSteady T n p + (f0 - fSteady T n p) * Real.exp (-(totalRate T n p * t))

/-- At fixed carrier densities `fRelax` starts at `f0`, solves the trap rate equation
`d(Nt f)/dt = Rn - Rp`, and tends to `fSteady` at long times. -/
theorem relaxation (T : Trap) {n p : ℝ} (hn : 0 < n) (hp : 0 < p) (f0 : ℝ) :
    fRelax T n p f0 0 = f0 ∧
      (∀ t, HasDerivAt (fun s => T.Nt * fRelax T n p f0 s)
        (Rn T n (fRelax T n p f0 t) - Rp T p (fRelax T n p f0 t)) t) ∧
      Tendsto (fRelax T n p f0) atTop (𝓝 (fSteady T n p)) := by
  refine ⟨by simp [fRelax], fun t => ?_, ?_⟩
  · have h1 : HasDerivAt (fun s : ℝ => -(totalRate T n p * s)) (-(totalRate T n p * 1)) t :=
      ((hasDerivAt_id' t).const_mul (totalRate T n p)).fun_neg
    have h2 := ((h1.exp.const_mul (f0 - fSteady T n p)).const_add (fSteady T n p)).const_mul T.Nt
    refine HasDerivAt.congr_deriv h2 ?_
    rw [imbalance T hn hp, fRelax]
    ring
  · -- the exponential decays because the total rate is positive
    have h1 : Tendsto (fun s : ℝ => totalRate T n p * s) atTop atTop :=
      Tendsto.const_mul_atTop (totalRate_pos T hn hp) tendsto_id
    have h2 : Tendsto (fun s : ℝ => Real.exp (-(totalRate T n p * s))) atTop (𝓝 0) :=
      Real.tendsto_exp_neg_atTop_nhds_zero.comp h1
    have h3 := (h2.const_mul (f0 - fSteady T n p)).const_add (fSteady T n p)
    rw [mul_zero, add_zero] at h3
    exact h3

end

end ShockleyReadHall
```

```lean
#print axioms ShockleyReadHall.shockley_read_hall
#print axioms ShockleyReadHall.fSteady_equilibrium
#print axioms ShockleyReadHall.srhRate_lt
#print axioms ShockleyReadHall.relaxation
```

```
'ShockleyReadHall.shockley_read_hall' depends on axioms: [propext, Classical.choice, Quot.sound]
'ShockleyReadHall.fSteady_equilibrium' depends on axioms: [propext, Classical.choice, Quot.sound]
'ShockleyReadHall.srhRate_lt' depends on axioms: [propext, Classical.choice, Quot.sound]
'ShockleyReadHall.relaxation' depends on axioms: [propext, Classical.choice, Quot.sound]
```

## What the theorems state

A `Trap` collects five positive real numbers: the capture coefficients $c_n$ and $c_p$ for electrons and holes (`cn`, `cp`), the trap density $N_t$ (`Nt`), and two densities $n_1$ and $p_1$ (`n1`, `p1`) that set the emission rates. The electron density $n$ in the conduction band and the hole density $p$ in the valence band are separate arguments, positive by `hn` and `hp`. The occupancy $f$ is the fraction of traps that hold an electron. The net capture rates `Rn` and `Rp` are

$$R_n(f) = c_n N_t\,[\,n(1-f) - n_1 f\,], \qquad R_p(f) = c_p N_t\,[\,p f - p_1(1-f)\,].$$

The lifetimes `tauN` and `tauP` are $\tau_n = 1/(c_n N_t)$, the mean time before an electron is captured when all traps are empty, and $\tau_p = 1/(c_p N_t)$, the mean time before a hole is captured when all traps are filled. With $n_i$ (`ni`) the intrinsic carrier density, three further quantities are defined as `totalRate`, `fSteady` and `srhRate`:

$$D = c_n(n+n_1) + c_p(p+p_1), \qquad f^* = \frac{c_n n + c_p p_1}{D}, \qquad U = \frac{np - n_i^2}{\tau_p(n+n_1) + \tau_n(p+p_1)}.$$

The main theorem `shockley_read_hall` assumes $n_1 p_1 = n_i^2$ (`hni`) and has two parts. First, exactly one $f$ lies in the open interval $(0,1)$, written `Set.Ioo (0 : ℝ) 1`, and satisfies $R_n(f) = R_p(f)$. Second, every real $f$ with $R_n(f) = R_p(f)$ lies in $(0,1)$ and gives $R_n(f) = R_p(f) = U$. The second part does not presuppose that $f$ is a fraction, so the balance condition has no unphysical root outside the interval. That the balancing occupancy is $f^*$ is stated by `balance_iff`.

Four theorems describe $U$, $f^*$ and the approach to $f^*$. By `srhRate_sign`, $U > 0$ if and only if $np > n_i^2$, and $U = 0$ if and only if $np = n_i^2$; this concerns the expression $U$ and does not use `hni`, the hypothesis through which the main theorem identifies $U$ with the capture rates. By `fSteady_equilibrium`, $f^* = n/(n+n_1)$ when $np = n_i^2 = n_1 p_1$. By `srhRate_lt`, under `hni`, $U < n/\tau_n$ and $U < p/\tau_p$. Finally, for time $t$ and a real starting value $f_0$, the function `fRelax`,

$$f(t) = f^* + (f_0 - f^*)\,e^{-Dt},$$

satisfies $f(0) = f_0$, obeys $\frac{d}{dt}\,[N_t f(t)] = R_n(f(t)) - R_p(f(t))$ at every real $t$, and tends to $f^*$ as $t \to \infty$; this is `relaxation`.

## The physics in the definitions

Each trap has two states, empty or filled with one electron, and four processes connect them. An empty trap captures a conduction electron with rate $c_n n$, and a filled trap emits it back with rate $c_n n_1$. A filled trap captures a hole with rate $c_p p$, which means that its electron drops into the valence band. An empty trap emits a hole with rate $c_p p_1$, which means that a valence electron moves up into it. There are $N_t(1-f)$ empty and $N_t f$ filled traps per volume, so $R_n$ is electron capture minus electron emission per volume and time, and $R_p$ is the same for holes. Capture coefficients have the dimension volume per time, $D$ is an inverse time, and $R_n$, $R_p$, $U$ are densities per time; in Lean all of these are plain reals in one consistent system of units.

The sign convention follows from this. Positive $R_n$ removes electrons from the conduction band and fills traps, positive $R_p$ removes holes from the valence band and empties traps, and the density of filled traps changes at the rate $R_n - R_p$. At balance the traps pass electrons from one band to the other without changing their charge, so $U > 0$ is net recombination of pairs and $U < 0$ is net generation. The numerator of $f^*$ is the filling rate of one trap, $c_n n + c_p p_1$, and $D$ is that rate plus the emptying rate $c_n n_1 + c_p p$.

The treatment usually called Shockley–Read–Hall statistics obtains $n_1$ and $p_1$ from the trap energy and thermal equilibrium, and $n_1 p_1 = n_i^2$ comes out of that step. In the file there is no energy and no temperature: $n_1$ and $p_1$ are free positive parameters and the product relation is the hypothesis `hni`. The number `ni` enters only through its square and is not assumed positive. The rate laws are likewise postulated. They describe one level with two charge states, traps independent of one another, coefficients that do not depend on $n$, $p$ or $f$, and emission that is not blocked by filled band states, as for non-degenerate carriers. The densities $n$ and $p$ are independent inputs, with no charge neutrality linking them to $f$, and the values $n = 0$ or $p = 0$ are excluded by `hn` and `hp`. In `relaxation` the densities are held fixed while $f$ moves, $f_0$ is any real number, and the theorem exhibits one solution of the rate equation without asserting that it is the only one with the given starting value.

For such a single level with non-degenerate carriers, the formula is the step that turns capture coefficients and a level position, for instance from an electronic-structure calculation of the defect, together with the trap density, the temperature and the effective densities of states of the bands, into a steady-state recombination rate as a function of $n$ and $p$ for a transport model.

## Why it is true

Collect the terms in $f$ in each rate:

$$R_n = c_n N_t\,[\,n - (n+n_1) f\,], \qquad R_p = c_p N_t\,[\,(p+p_1) f - p_1\,].$$

Subtracting gives $R_n - R_p = N_t\,[\,c_n n + c_p p_1 - D f\,]$. Since $D$ is a sum of products of positive numbers, $D > 0$ (`totalRate_pos`), so $D f^* = c_n n + c_p p_1$ and

$$R_n - R_p = N_t D\,(f^* - f).$$

This is `imbalance`. In its proof `h` is the relation $D f^* = c_n n + c_p p_1$, `h2` is the definition of $D$, and `linear_combination` checks that the identity is $-N_t$ times the first plus $N_t f$ times the second. Because $N_t D \neq 0$, the product vanishes exactly when $f = f^*$; `balance_iff` rewrites the balance as a vanishing difference, inserts `imbalance`, splits the product with `mul_eq_zero` and discards the nonzero factor.

The lower bound $f^* > 0$ holds because numerator and denominator are positive. The upper bound $f^* < 1$ is equivalent to $c_n n + c_p p_1 < D$, and the difference of the two sides is the emptying rate $c_n n_1 + c_p p > 0$. In `fSteady_mem` these two positive products are the hints handed to `nlinarith`. The first part of the main theorem is now assembled: `fSteady T n p` is the witness, `fSteady_mem` and `balance_iff` show that it qualifies, and `balance_iff` in the other direction shows that any competitor equals it.

For the value of the rate, the proof eliminates $f$ instead of substituting $f^*$. Multiplying each rate by its lifetime removes the prefactors,

$$R_n \tau_n = n - (n+n_1) f, \qquad R_p \tau_p = (p+p_1) f - p_1,$$

which are `e1` and `e2` with the terms in $f$ collected. Multiply the first by $p+p_1$ and the second by $n+n_1$, and add. The terms in $f$ cancel:

$$R_n \tau_n (p+p_1) + R_p \tau_p (n+n_1) = n(p+p_1) - p_1(n+n_1) = np - n_1 p_1.$$

At balance $R_p$ can be replaced by $R_n$, and $n_1 p_1$ by $n_i^2$, so

$$R_n\,[\,\tau_p(n+n_1) + \tau_n(p+p_1)\,] = np - n_i^2 .$$

The bracket is positive (`hden`), and dividing by it gives $R_n = U$. In `key`, `eq_div_iff` clears this denominator, and the four terms of the `linear_combination` are the four moves just made: `e1` weighted by $p+p_1$, `e2` weighted by $n+n_1$, the balance `hf` weighted by $\tau_p(n+n_1)$ to exchange $R_p$ for $R_n$, and `hni`. The value of $R_p$ follows from `hf`, and membership in $(0,1)$ from $f = f^*$.

The sign statements need only the positive denominator: a quotient with positive denominator is positive or zero exactly when its numerator $np - n_i^2$ is. The proof of `srhRate_sign` multiplies through by the bracket with `lt_div_iff₀` and `div_eq_iff`.

For `fSteady_equilibrium`, cross-multiply $f^* = n/(n+n_1)$:

$$(c_n n + c_p p_1)(n+n_1) - n\,[\,c_n(n+n_1) + c_p(p+p_1)\,] = c_p\,(n_1 p_1 - np).$$

Both products equal $n_i^2$, so the difference is zero; this is the combination `T.cp * hni - T.cp * heq`. The capture coefficients have dropped out of the occupancy. Inserting $f = n/(n+n_1)$ into $R_n$ gives $n n_1/(n+n_1) - n_1 n/(n+n_1) = 0$ in the bracket, in agreement with $R_n = R_p = U = 0$ from the main theorem and the sign theorem: electron capture is then balanced by electron emission, and hole capture by hole emission.

For the bounds, note $n/\tau_n = c_n N_t\, n$ and $U = R_n(f^*)$. After the positive factor $c_n N_t$ is removed, the claim is $n(1-f^*) - n_1 f^* < n$, which holds because $n f^* + n_1 f^* > 0$. For holes the claim is $p f^* - p_1(1-f^*) < p$, which holds because $p(1-f^*) + p_1(1-f^*) > 0$. The proof of `srhRate_lt` applies the second part of the main theorem at $f^*$ to get `h0`, `h1`, `hRn` and `hRp`, then passes exactly these products to `nlinarith`. The rate thus stays below what all traps could capture if all were empty, and below what they could capture in holes if all were filled.

For the dynamics, $f(0) = f^* + (f_0 - f^*) = f_0$. Differentiating,

$$\frac{d}{dt}\,[N_t f] = -N_t D\,(f_0 - f^*)\,e^{-Dt} = N_t D\,(f^* - f(t)),$$

and `imbalance` identifies the right side with $R_n - R_p$ at $f(t)$. In Lean, `h1` is the derivative of $-Dt$, `h2` carries it through the exponential, the factor $f_0 - f^*$, the shift by $f^*$ and the factor $N_t$, and `ring` compares the result with the imbalance formula. For the limit, $Dt \to \infty$ because $D > 0$, hence $e^{-Dt} \to 0$ and $f(t) \to f^*$.

## Building the emission densities from energies

The statement could have started one level deeper. Let $E_c$, $E_v$ and $E_t$ be the conduction band edge, the valence band edge and the trap energy, $N_c$ and $N_v$ the effective densities of states, and $\beta$ the inverse thermal energy. Defining $n_1 = N_c e^{-\beta(E_c - E_t)}$, $p_1 = N_v e^{-\beta(E_t - E_v)}$ and $n_i^2 = N_c N_v e^{-\beta(E_c - E_v)}$ would make positivity of $n_1$, $p_1$ and the product relation consequences of the exponential law, so `hni` would become a lemma. With $n = N_c e^{-\beta(E_c - E_F)}$ for a Fermi level $E_F$, the occupancy $n/(n+n_1)$ would read $1/(1 + e^{\beta(E_t - E_F)})$, the Fermi function at the trap energy. The file contains none of these energy-level formulas. The price of that version is more parameters and a commitment to one form of $n_1$ and $p_1$. The present form accepts any pair with the right product, including one in which a level degeneracy multiplies $n_1$ and divides $p_1$ by the same factor.

## The step in a calculation

In a steady-state drift-diffusion calculation $U$ is evaluated at each mesh point from the local $n$ and $p$ and subtracted in both continuity equations, which is consistent because the main theorem gives electrons and holes the same rate at balance. The input can be $n_i$, the temperature, the two lifetimes and the offset of the trap from the intrinsic level $E_i$, with $n_1 = n_i e^{\beta(E_t - E_i)}$ and $p_1 = n_i e^{-\beta(E_t - E_i)}$, so that `hni` holds by construction. For a trap at the intrinsic level with $c_n = c_p$ and $N_t = n_i$, in units of density and time chosen so that $c_n = c_p = N_t = n_1 = p_1 = n_i = 1$, the densities $n = 3$ and $p = 1$ give $D = 6$ and $f^* = 2/3$; then $R_n = 3 \cdot \tfrac13 - \tfrac23 = \tfrac13$, $R_p = \tfrac23 - \tfrac13 = \tfrac13$, and $U = (3-1)/(4+2) = \tfrac13$.

When changes of the carrier densities move $f^*$ on a time scale comparable to or shorter than $1/D$, the occupancy lags behind $f^*$ and is carried as a variable of its own, with $R_n$ and $R_p$ entering the two continuity equations separately. Over a time step $\Delta t$ with $n$ and $p$ frozen at their current values, the update $f \to f^* + (f - f^*)\,e^{-D\Delta t}$ is `fRelax` evaluated at $t = \Delta t$ with the current occupancy as $f_0$.
